import Mathlib

/-!
# Growth loss at the bottom of a blind hole with saturating walls

A precursor diffuses steadily and isothermally, with constant coefficient Ds, into a straight blind hole of depth Ls; ds = 4·area/perimeter of its cross-section. At number density n, the walls consume r = ks·n/(1+Ks·n) molecules per area and time, without desorption. Film growth is proportional to r. Here ks = (sticking probability on vacant sites)·(mean speed)/4, and Ks = ks/(Nₛν), with Nₛ sites per area and ν the rate at which an adsorbed molecule becomes film.

With mouth density n₀, define u = n/n₀, sg = Ks·n₀, x = (distance from mouth)/Ls, the Thiele modulus ph by ph² = 4·ks·Ls²/(ds·Ds), dl = ph²/(2(1+sg)) and bs = ds/(4·Ls). The diffusion–reaction balance is d²u/dx² = ph²·u/(1+sg·u). Growth relative to the mouth is G(u) = (1+sg)u/(1+sg·u). The depletion at the bottom is z = 1−u(1), and the relative growth loss there is ℓ = 1−G(1−z).
-/

open Real

namespace GrowthLossAtTheBottomOf

/-- At the occupied fraction θ = Ks·n/(1+Ks·n), the adsorption rate ks·n·(1−θ) equals the rate of conversion into film, (ks/Ks)·θ. -/
theorem coverage_balances_adsorption_and_conversion (n ks Ks : ℝ) (hn : 0 < n) (hks : 0 < ks) (hKs : 0 < Ks) :
    ks * n * (1 - Ks * n / (1 + Ks * n)) = ks / Ks * (Ks * n / (1 + Ks * n)) := by
  field_simp
  ring

/-- The reaction order n·d(ln r)/dn of the saturating wall equals 1/(1+Ks·n), the vacant fraction of its sites. -/
theorem reaction_order_eq_vacant_fraction (n ks Ks : ℝ) (hn : 0 < n) (hks : 0 < ks) (hKs : 0 < Ks) :
    n * deriv (fun n ↦ log (ks * n / (1 + Ks * n))) n = 1 / (1 + Ks * n) := by
  have hder : HasDerivAt (fun n ↦ log (ks * n / (1 + Ks * n))) _ n :=
    (((hasDerivAt_id' _).const_mul ks).fun_div (((hasDerivAt_id' _).const_mul Ks).const_add 1) (by positivity)).log (by positivity)
  rw [hder.deriv]
  field_simp
  ring

/-- The sink term ph²·u/(1+sg·u) of the balance equals 2·dl times the relative growth rate G(u). -/
theorem sink_term_eq_strength_times_relative_growth (sg ph u : ℝ) (hsg : 0 < sg) (hph : 0 < ph) (hu : 0 < u) :
    2 * (ph ^ 2 / (2 * (1 + sg))) * (1 + sg) * u / (1 + sg * u) = ph ^ 2 * u / (1 + sg * u) := by
  field_simp

/-- For a depletion z, the loss 1−G(1−z) equals m₀·z/(1−θ₀·z), provided the denominators are nonzero. Here m₀ = 1/(1+sg) and θ₀ = sg/(1+sg) are the vacant and occupied fractions at the mouth. -/
theorem growth_loss_in_terms_of_depletion (sg z : ℝ) (hsg : 0 < sg) (hz : 0 < z) (hne : 1 + sg * (1 - z) ≠ 0)
    (hne1 : 1 - sg * z / (1 + sg) ≠ 0) :
    1 - (1 + sg) * (1 - z) / (1 + sg * (1 - z)) = z / (1 + sg) / (1 - sg * z / (1 + sg)) := by
  grind

/-- With n the density at the mouth, the reaction order 1/(1+Ks·n) times 2·r·Ls²/(ds·Ds·n) equals ph²/(2(1+Ks·n)²), the expression for the leading-order loss with an inert floor. -/
theorem quadratic_law_from_reaction_order_and_rate (n ks Ks Ls ds Ds : ℝ) (hn : 0 < n) (hks : 0 < ks) (hKs : 0 < Ks) (hLs : 0 < Ls)
    (hds : 0 < ds) (hDs : 0 < Ds) :
    1 / (1 + Ks * n) * 2 * (ks * n / (1 + Ks * n)) * Ls ^ 2 / (ds * Ds * n) = 4 * ks * Ls ^ 2 / (ds * Ds) / (2 * (1 + Ks * n) ^ 2) := by
  field_simp
  ring

/-- The parabolic density profile u(x) = 1 − dl·(2(1+bs)x − x²) has slope du/dx = −2·dl·bs at the floor, x = 1. -/
theorem parabolic_profile_slope_at_floor (dl bs : ℝ) (hdl : 0 < dl) (hbs : 0 < bs) :
    deriv (fun x ↦ 1 - dl * (2 * (1 + bs) * x - x ^ 2)) 1 = (-2) * dl * bs := by
  have hder : HasDerivAt (fun x ↦ 1 - dl * (2 * (1 + bs) * x - x ^ 2)) _ 1 :=
    ((((hasDerivAt_id' _).const_mul (2 * (1 + bs))).fun_sub ((hasDerivAt_id' _).fun_pow 2)).const_mul dl).const_sub 1
  rw [hder.deriv]
  ring

/-- For positive u and sg, the function F(u) = u/sg − ln(1+sg·u)/sg² has derivative dF/du = u/(1+sg·u), the dimensionless consumption rate of the wall. -/
theorem antiderivative_of_saturating_rate (sg u : ℝ) (hsg : 0 < sg) (hu : 0 < u) :
    deriv (fun u ↦ u / sg - log (1 + sg * u) / sg ^ 2) u = u / (1 + sg * u) := by
  have hder : HasDerivAt (fun u ↦ u / sg - log (1 + sg * u) / sg ^ 2) _ u :=
    ((hasDerivAt_id' _).div_const sg).fun_sub (((((hasDerivAt_id' _).const_mul sg).const_add 1).log (by positivity)).div_const (sg ^ 2))
  rw [hder.deriv]
  field_simp
  ring

end GrowthLossAtTheBottomOf
